import Mathlib

/-!
# Optical tweezer: Rabi frequency, light shift and radial trap frequency

A two-level atom of mass ms is trapped at the focus of a linearly polarised, paraxial Gaussian beam of wavelength lm, tuned below resonance. The rotating-wave approximation is made. Here wa is the resonance angular frequency, D > 0 the magnitude of the angular-frequency detuning, dd the dipole matrix element along the polarisation, Ef the field amplitude, e0 the vacuum permittivity, cc the speed of light and hb the reduced Planck constant. The Rabi frequency is Ω = dd·Ef/hb. Taken as given are the excited-state decay rate GamS = wa³·dd²/(3π·e0·hb·cc³), the intensity IntS = e0·cc·Ef²/2 and the light shift's magnitude hb·Ω²/(4D), to order Ω².

The trap has depth US and beam waist wS (1/e² intensity radius); xr and xz are its radial and axial frequencies in cycles per unit time. In the harmonic approximation the squared radial angular frequency is 4·US/(ms·wS²).
-/

open Real

namespace OpticalTweezerRabiFrequencyLightShift

/-- The squared Rabi frequency, expressed through the decay rate and the intensity, equals 6π·cc²·GamS·IntS/(hb·wa³). -/
theorem rabi_frequency_sq_from_decay_rate_and_intensity (dd Ef e0 cc hb wa GamS IntS : ℝ) (hdd : 0 < dd) (hEf : 0 < Ef) (he0 : 0 < e0)
    (hcc : 0 < cc) (hhb : 0 < hb) (hwa : 0 < wa)
    (eGamS : GamS = wa ^ 3 * dd ^ 2 / (3 * π * e0 * hb * cc ^ 3))
    (eIntS : IntS = e0 * cc * Ef ^ 2 / 2) :
    (dd * Ef / hb) ^ 2 = 6 * π * cc ^ 2 * GamS * IntS / (hb * wa ^ 3) := by
  subst eIntS eGamS
  field_simp
  ring

/-- The magnitude hb·Ω²/(4D) of the light shift equals 3π·cc²/(2·wa³) times the ratio GamS/D of decay rate to detuning magnitude, times the intensity IntS. -/
theorem light_shift_magnitude_from_decay_rate_and_intensity (D dd Ef e0 cc hb wa GamS IntS : ℝ) (hD : 0 < D) (hdd : 0 < dd) (hEf : 0 < Ef)
    (he0 : 0 < e0) (hcc : 0 < cc) (hhb : 0 < hb) (hwa : 0 < wa)
    (eGamS : GamS = wa ^ 3 * dd ^ 2 / (3 * π * e0 * hb * cc ^ 3))
    (eIntS : IntS = e0 * cc * Ef ^ 2 / 2) :
    hb * (dd * Ef / hb) ^ 2 / (4 * D) = 3 * π * cc ^ 2 / (2 * wa ^ 3) * GamS / D * IntS := by
  subst eIntS eGamS
  field_simp
  ring

/-- With the depth US = ms·lm²·xr⁴/(2·xz²) and the waist wS = lm·xr/(√2·π·xz) inferred from the two trap frequencies, 4·US/(ms·wS²) equals the squared radial angular frequency (2π·xr)². -/
theorem inferred_depth_and_waist_reproduce_radial_frequency (ms lm xr xz US wS : ℝ) (hms : 0 < ms) (hlm : 0 < lm) (hxr : 0 < xr) (hxz : 0 < xz)
    (eUS : US = ms * lm ^ 2 * xr ^ 4 / (2 * xz ^ 2)) (ewS : wS = lm * xr / (√2 * π * xz)) :
    4 * US / (ms * wS ^ 2) = (2 * π * xr) ^ 2 := by
  subst ewS eUS
  field_simp
  rw [Real.sq_sqrt (by positivity)]
  ring

end OpticalTweezerRabiFrequencyLightShift
